import Mathlib

/-!
# Base-current slope and current gain of a bipolar transistor at low current

An npn transistor is held at fixed, uniform temperature and zero base–collector voltage, with low injection and no series resistance. The base–emitter voltage is well above the thermal voltage k_BT/e (e is the elementary charge), so the −1 beside each exponential is dropped. The variable v is the base–emitter voltage divided by the thermal voltage. The collector current is icx = s·exp(v), with saturation current s. The base current ibx is the sum of an emitter-area part (s/b)·exp(v) and a part g·exp(v/q) from recombination along the emitter perimeter. Here b is the ratio of the collector current to the area part, g is the saturation current of the perimeter part, and q is the ideality factor of the perimeter part. The DC current gain is icx/ibx.
-/

open Real

namespace BaseCurrentSlopeAndCurrentGain

/-- The derivative of the logarithm of the base current with respect to v is the mean of 1 and 1/q, weighted by the area and perimeter parts of the current. -/
theorem log_base_current_slope_eq_weighted_mean (v s g b q ibx : ℝ) (hv : 0 < v) (hs : 0 < s) (hg : 0 < g) (hb : 0 < b) (hq : 0 < q)
    (eibx : ibx = s / b * exp v + g * exp (v / q)) :
    deriv (fun v ↦ log (s / b * exp v + g * exp (v / q))) v = (s / b * exp v + g * exp (v / q) / q) / ibx := by
  subst eibx
  have hder : HasDerivAt (fun v ↦ log (s / b * exp v + g * exp (v / q))) _ v :=
    (((hasDerivAt_id' _).exp.const_mul (s / b)).fun_add (((hasDerivAt_id' _).div_const q).exp.const_mul g)).log (by positivity)
  rw [hder.deriv]
  ring

/-- The derivative of the logarithm of the base current with respect to v equals 1/q plus (1 − 1/q) times the ratio of the DC current gain to b. -/
theorem log_base_current_slope_eq_of_gain (v s g b q ibx icx : ℝ) (hv : 0 < v) (hs : 0 < s) (hg : 0 < g) (hb : 0 < b) (hq : 0 < q)
    (eibx : ibx = s / b * exp v + g * exp (v / q)) (eicx : icx = s * exp v) :
    deriv (fun v ↦ log (s / b * exp v + g * exp (v / q))) v = 1 / q + (1 - 1 / q) * (icx / ibx) / b := by
  subst eicx eibx
  have hder : HasDerivAt (fun v ↦ log (s / b * exp v + g * exp (v / q))) _ v :=
    (((hasDerivAt_id' _).exp.const_mul (s / b)).fun_add (((hasDerivAt_id' _).div_const q).exp.const_mul g)).log (by positivity)
  rw [hder.deriv]
  field_simp
  ring

/-- The derivative of the logarithm of the DC current gain with respect to v equals (1 − 1/q) times the difference between 1 and the ratio of the gain to b. -/
theorem log_gain_slope_eq_of_gain (v s g b q ibx icx : ℝ) (hv : 0 < v) (hs : 0 < s) (hg : 0 < g) (hb : 0 < b) (hq : 0 < q)
    (eibx : ibx = s / b * exp v + g * exp (v / q)) (eicx : icx = s * exp v) :
    deriv (fun v ↦ log (s * exp v / (s / b * exp v + g * exp (v / q)))) v = (1 - 1 / q) * (1 - icx / ibx / b) := by
  subst eicx eibx
  have hder : HasDerivAt (fun v ↦ log (s * exp v / (s / b * exp v + g * exp (v / q)))) _ v :=
    (((hasDerivAt_id' _).exp.const_mul s).fun_div (((hasDerivAt_id' _).exp.const_mul (s / b)).fun_add (((hasDerivAt_id' _).div_const q).exp.const_mul g)) (by positivity)).log (by positivity)
  rw [hder.deriv]
  field_simp
  ring

end BaseCurrentSlopeAndCurrentGain
